import Mathlib

/-!
# Coulomb Sturmians: distance in the Fock projection and the one-electron energy of the 1s2s triplet

Coulomb Sturmians are orbitals sharing one exponent k > 0 (atomic units). The Fock projection maps a momentum vector P of magnitude p to U = (2kP, k² − p²)/(p² + k²) on the unit sphere in four dimensions. A second momentum Q, of magnitude q, maps to U′; g is the cosine of the angle between P and Q.

For a two-electron ion such as Li⁺, with a fixed point nucleus of charge zn, the nonrelativistic one-electron Hamiltonian is h = −½∇² − zn/r. The normalized 1s and 2s Sturmians have overlap S₁₂ = −1/2 and matrix elements h₁₁ = k²/2 − zn·k, h₂₂ = k²/2 − zn·k/2 and h₁₂ = k²/4, taken as given. The one-electron part of the 1s2s triplet energy (kinetic energy plus nuclear attraction, without electron repulsion) is sT = (h₁₁ + h₂₂ − 2S₁₂h₁₂)/(1 − S₁₂²).
-/

open Real

namespace CoulombSturmiansDistanceInTheFock

/-- The squared distance 2 − 2U·U′ between the Fock images of two momenta equals 4k²(p² + q² − 2pqg)/((p² + k²)(q² + k²)), where p² + q² − 2pqg is the squared distance between the momenta. -/
theorem fock_projection_squared_chord_distance (k p q g : ℝ) (hk : 0 < k) (hp : 0 < p) (hq : 0 < q) :
    2 - 2 * (4 * k ^ 2 * p * q * g + (k ^ 2 - p ^ 2) * (k ^ 2 - q ^ 2)) / ((p ^ 2 + k ^ 2) * (q ^ 2 + k ^ 2)) = 4 * k ^ 2 * (p ^ 2 + q ^ 2 - 2 * p * q * g) / ((p ^ 2 + k ^ 2) * (q ^ 2 + k ^ 2)) := by
  field_simp
  ring

/-- With the given h₁₁ and h₂₂, the cross term −2S₁₂h₁₂ = k²/4 and the factor 1/(1 − S₁₂²) = 4/3, the one-electron part sT of the 1s2s triplet energy equals 5k²/3 − 2·zn·k. -/
theorem triplet_1s2s_one_electron_energy (k zn sT : ℝ) (hk : 0 < k) (hzn : 0 < zn)
    (esT : sT = (k ^ 2 / 2 - zn * k + (k ^ 2 / 2 - zn * k / 2) + k ^ 2 / 4) * 4 / 3) :
    sT = 5 * k ^ 2 / 3 - 2 * zn * k := by
  subst esT
  ring

end CoulombSturmiansDistanceInTheFock
